import Mathlib

/-!
# Field acceleration and apparent activation energy of oxide breakdown

An oxide film of relative permittivity kk is held in a uniform macroscopic field of magnitude fld. The local field at a weak bond is taken at the centre of a sphere (depolarisation factor 1/3), assuming that the dipoles inside the sphere add no net field there.

Bonds break by thermal activation, without healing, and the film fails when the intact fraction reaches a fixed value. The breakdown time is then Apre · exp((Hb − pd · fld) · bt). Here Hb is the zero-field energy barrier, and bt = 1/(k_B T) is the inverse thermal energy. The effective dipole pd is (kk + 2)/3 times the change, from the intact state to the saddle point, in the bond's dipole component along the field. The prefactor Apre is a time, independent of fld and bt.
-/

open Real

namespace FieldAccelerationAndApparentActivationEnergy

/-- For a sphere, the ratio of local to macroscopic field, 1 + (kk − 1)/3, equals (kk + 2)/3. -/
theorem local_field_factor_of_sphere (kk : ℝ) (hkk : 0 < kk) :
    1 + (kk - 1) / 3 = (kk + 2) / 3 := by
  ring

/-- The field acceleration, which is minus the derivative of the logarithm of the breakdown time with respect to the macroscopic field at fixed temperature, equals the effective dipole divided by k_B T. -/
theorem field_acceleration_eq_dipole_over_thermal_energy (Hb pd fld bt Apre : ℝ) (hHb : 0 < Hb) (hpd : 0 < pd) (hfld : 0 < fld) (hbt : 0 < bt)
    (hApre : 0 < Apre) :
    -deriv (fun fld ↦ log (Apre * exp ((Hb - pd * fld) * bt))) fld = pd * bt := by
  have hder : HasDerivAt (fun fld ↦ log (Apre * exp ((Hb - pd * fld) * bt))) _ fld :=
    (((((hasDerivAt_id' _).const_mul pd).const_sub Hb).mul_const bt).exp.const_mul Apre).log (by positivity)
  rw [hder.deriv]
  field_simp

/-- The apparent activation energy, which is the derivative of the logarithm of the breakdown time with respect to 1/(k_B T) at fixed field, equals the zero-field barrier minus the effective dipole times the field. -/
theorem apparent_activation_energy_eq_lowered_barrier (Hb pd fld bt Apre : ℝ) (hHb : 0 < Hb) (hpd : 0 < pd) (hfld : 0 < fld) (hbt : 0 < bt)
    (hApre : 0 < Apre) :
    deriv (fun bt ↦ log (Apre * exp ((Hb - pd * fld) * bt))) bt = Hb - pd * fld := by
  have hder : HasDerivAt (fun bt ↦ log (Apre * exp ((Hb - pd * fld) * bt))) _ bt :=
    (((hasDerivAt_id' _).const_mul (Hb - pd * fld)).exp.const_mul Apre).log (by positivity)
  rw [hder.deriv]
  field_simp

end FieldAccelerationAndApparentActivationEnergy
